import Mathlib

/-!
# Magnetoconductivity and Fermi contour of a two-harmonic electron orbit

Degenerate electrons of charge −e in a two-dimensional semiconductor channel move semiclassically on a closed, fourfold-symmetric Fermi contour, with the magnetic field along +z and a constant relaxation time τ. At the orbit phase p = ω_c t the velocity is v_x + i v_y = v₁(e^{ip} + s e^{−3ip}), with v₁ and s real and positive. Here vxp = v_x/v₁ and vyp = v_y/v₁, r = s² is the ratio of the squared harmonic amplitudes, and x = ω_c τ, where ω_c is the cyclotron frequency. Sm is the sheet conductivity at zero field, and a is the part of it due to the first harmonic. Xm = σ_xx and Ym = σ_yx are the sheet conductivities in the field. Wave vectors are measured from the contour's centre in units of k₁ = m_c v₁/ħ, where m_c is the cyclotron mass.
-/

open Real

namespace MagnetoconductivityAndFermiContourOfA

/-- For the two-harmonic conductivities, the zero-field conductivity times σ_xx, minus σ_xx² and σ_yx², equals 16a²r x²/((1 + x²)(1 + 9x²)). -/
theorem sigma_zero_mul_sigma_xx_sub_squares (a r x Sm Xm Ym : ℝ) (ha : 0 < a) (hr : 0 < r) (hx : 0 < x) (eSm : Sm = a * (1 + r))
    (eXm : Xm = a / (1 + x ^ 2) + a * r / (1 + 9 * x ^ 2))
    (eYm : Ym = a * x / (1 + x ^ 2) - 3 * a * r * x / (1 + 9 * x ^ 2)) :
    Sm * Xm - Xm ^ 2 - Ym ^ 2 = 16 * a ^ 2 * r * x ^ 2 / ((1 + x ^ 2) * (1 + 9 * x ^ 2)) := by
  subst eYm eXm eSm
  field_simp
  ring

/-- For the two-harmonic conductivities in the field, the combination σ_yx/x + 3x σ_yx + 2σ_xx equals a(3 − r). -/
theorem in_field_conductivity_combination_eq_a_mul_three_sub_r (a r x Xm Ym : ℝ) (ha : 0 < a) (hr : 0 < r) (hx : 0 < x)
    (eXm : Xm = a / (1 + x ^ 2) + a * r / (1 + 9 * x ^ 2))
    (eYm : Ym = a * x / (1 + x ^ 2) - 3 * a * r * x / (1 + 9 * x ^ 2)) :
    Ym / x + 3 * x * Ym + 2 * Xm = a * (3 - r) := by
  subst eYm eXm
  field_simp
  ring

/-- The derivative of the contour's x coordinate, cos p − (s/3) cos 3p, with respect to the orbit phase p is minus the scaled y velocity. -/
theorem deriv_contour_kx_eq_neg_vy (p s vyp : ℝ) (hs : 0 < s) (evyp : vyp = sin p - s * sin (3 * p)) :
    deriv (fun p ↦ cos p - s * cos (3 * p) / 3) p = -vyp := by
  subst evyp
  have hder : HasDerivAt (fun p ↦ cos p - s * cos (3 * p) / 3) _ p :=
    (hasDerivAt_id' _).cos.fun_sub ((((hasDerivAt_id' _).const_mul 3).cos.const_mul s).div_const 3)
  rw [hder.deriv]
  ring

/-- The derivative of the contour's y coordinate, sin p + (s/3) sin 3p, with respect to the orbit phase p is the scaled x velocity. -/
theorem deriv_contour_ky_eq_vx (p s vxp : ℝ) (hs : 0 < s) (evxp : vxp = cos p + s * cos (3 * p)) :
    deriv (fun p ↦ sin p + s * sin (3 * p) / 3) p = vxp := by
  subst evxp
  have hder : HasDerivAt (fun p ↦ sin p + s * sin (3 * p) / 3) _ p :=
    (hasDerivAt_id' _).sin.fun_add ((((hasDerivAt_id' _).const_mul 3).sin.const_mul s).div_const 3)
  rw [hder.deriv]
  ring

/-- The ratio of the contour's outer to inner radius, (1 + √r/3)/(1 − √r/3), has the derivative 2/(3(1 − √r/3)²) · 1/(2√r) with respect to r. -/
theorem deriv_contour_radius_ratio_wrt_r (r : ℝ) (hr : 0 < r) (hne : 1 - √r / 3 ≠ 0) (hne1 : 3 * (1 - √r / 3) ^ 2 ≠ 0) :
    deriv (fun r ↦ (1 + √r / 3) / (1 - √r / 3)) r = 2 / (3 * (1 - √r / 3) ^ 2) / (2 * √r) := by
  have hder : HasDerivAt (fun r ↦ (1 + √r / 3) / (1 - √r / 3)) _ r :=
    ((((hasDerivAt_id' _).sqrt (by positivity)).div_const 3).const_add 1).fun_div ((((hasDerivAt_id' _).sqrt (by positivity)).div_const 3).const_sub 1) hne
  rw [hder.deriv]
  field_simp
  ring

end MagnetoconductivityAndFermiContourOfA
